import Mathlib

/-!
# Energy transfer in ergodic collisions of a molecule with a thermal gas

A molecule with vibrational energy En collides with a thermal gas; th is kT. Its vibration and the collider store (relative translation plus the partner's participating internal motions) have densities of states proportional to energy^(sa − 1) and energy^(sm − 1); sa and sm are their sizes. In an ergodic collision all outgoing states with the conserved total energy are equally probable, so the molecule keeps a beta-distributed fraction of that total, independent of the total. In a partial collision only parts of size aa (molecule) and mq (collider store) equilibrate. The collision frequency is zz and time is tt; in the relaxation theorem, En is a population's initial mean energy. The theorems are algebra and calculus steps that take as given the moments of the fraction and of the collider energy (mean sm·th, mean square sm(sm + 1)th²).
-/

open Real

namespace EnergyTransferInErgodicCollisionsOf

/-- The mean energy after an ergodic collision, sa/(sa + sm) times the mean total En + sm·th, minus the starting energy En, equals −sm/(sa + sm) times the excess of En over the thermal mean sa·th. -/
theorem mean_transfer_proportional_to_excess_energy (sa sm En th : ℝ) (hsa : 0 < sa) (hsm : 0 < sm) (hEn : 0 < En) (hth : 0 < th) :
    sa / (sa + sm) * (En + sm * th) - En = (-sm) / (sa + sm) * (En - sa * th) := by
  field_simp
  ring

/-- The mean ergodic transfer equals −sa·sm/(sa + sm) times En/sa − th. Here En/sa is k times the temperature at which the molecule's thermal mean energy would be En. -/
theorem mean_transfer_in_temperature_form (sa sm En th : ℝ) (hsa : 0 < sa) (hsm : 0 < sm) (hEn : 0 < En) (hth : 0 < th) :
    (-sm) / (sa + sm) * (En - sa * th) = (-sa) * sm / (sa + sm) * (En / sa - th) := by
  field_simp

/-- For the fraction of the total energy that the molecule keeps, the mean square sa(sa + 1)/((sa + sm)(sa + sm + 1)) minus the square of the mean sa/(sa + sm) equals sa·sm/((sa + sm)²(sa + sm + 1)). -/
theorem variance_of_energy_fraction (sa sm : ℝ) (hsa : 0 < sa) (hsm : 0 < sm) :
    sa * (sa + 1) / ((sa + sm) * (sa + sm + 1)) - sa ^ 2 / (sa + sm) ^ 2 = sa * sm / ((sa + sm) ^ 2 * (sa + sm + 1)) := by
  field_simp
  ring

/-- The variance of the molecule's final energy, written as mean square minus squared mean, is the sum of two terms: the variance of the fraction times the squared mean total energy (En + sm·th)², and the mean square of the fraction times the variance sm·th² of the collider energy. -/
theorem variance_of_final_energy_as_two_terms (sa sm En th : ℝ) (hsa : 0 < sa) (hsm : 0 < sm) (hEn : 0 < En) (hth : 0 < th) :
    sa * (sa + 1) / ((sa + sm) * (sa + sm + 1)) * (En ^ 2 + 2 * En * sm * th + sm * (sm + 1) * th ^ 2) - (sa / (sa + sm) * (En + sm * th)) ^ 2 = sa * sm * (En + sm * th) ^ 2 / ((sa + sm) ^ 2 * (sa + sm + 1)) + sa * (sa + 1) * sm * th ^ 2 / ((sa + sm) * (sa + sm + 1)) := by
  field_simp
  ring

/-- If the molecule's active part enters with mean energy aa·En/sa and leaves with the fraction aa/(aa + mq) of the pooled mean energy aa·En/sa + mq·th, its mean gain is −aa·mq/(aa + mq) times En/sa − th. -/
theorem mean_transfer_in_partial_collision (sa En th aa mq : ℝ) (hsa : 0 < sa) (hEn : 0 < En) (hth : 0 < th) (haa : 0 < aa)
    (hmq : 0 < mq) :
    aa / (aa + mq) * (aa * En / sa + mq * th) - aa * En / sa = (-aa) * mq / (aa + mq) * (En / sa - th) := by
  field_simp
  ring

/-- The derivative of the transfer coefficient aa·mq/(aa + mq) with respect to the size aa of the molecule's active part is mq²/(aa + mq)². -/
theorem transfer_coefficient_deriv_molecule_part (aa mq : ℝ) (haa : 0 < aa) (hmq : 0 < mq) :
    deriv (fun aa ↦ aa * mq / (aa + mq)) aa = mq ^ 2 / (aa + mq) ^ 2 := by
  have hder : HasDerivAt (fun aa ↦ aa * mq / (aa + mq)) _ aa :=
    ((hasDerivAt_id' _).mul_const mq).fun_div ((hasDerivAt_id' _).add_const mq) (by positivity)
  rw [hder.deriv]
  ring

/-- The derivative of the transfer coefficient aa·mq/(aa + mq) with respect to the size mq of the collider store's active part is aa²/(aa + mq)². -/
theorem transfer_coefficient_deriv_collider_part (aa mq : ℝ) (haa : 0 < aa) (hmq : 0 < mq) :
    deriv (fun mq ↦ aa * mq / (aa + mq)) mq = aa ^ 2 / (aa + mq) ^ 2 := by
  have hder : HasDerivAt (fun mq ↦ aa * mq / (aa + mq)) _ mq :=
    ((hasDerivAt_id' _).const_mul aa).fun_div ((hasDerivAt_id' _).const_add aa) (by positivity)
  rw [hder.deriv]
  ring

/-- In an exchange where the molecule on average receives sm·th and gives up sm·En/sa, the net gain equals (sa + sm)/sa times the mean ergodic transfer. -/
theorem exchange_transfer_as_multiple_of_ergodic_transfer (sa sm En th : ℝ) (hsa : 0 < sa) (hsm : 0 < sm) (hEn : 0 < En) (hth : 0 < th) :
    sm * th - sm * En / sa = (sa + sm) / sa * ((-sm) / (sa + sm) * (En - sa * th)) := by
  field_simp
  ring

/-- The mean energy Ē = sa·th + (En − sa·th)·exp(−sm/(sa + sm)·zz·tt) satisfies the relaxation equation: its derivative with respect to tt equals the collision frequency zz times the mean ergodic transfer at Ē, namely sa/(sa + sm)·(Ē + sm·th) − Ē. -/
theorem exponential_relaxation_solves_mean_energy_equation (sa sm En th zz tt : ℝ) (hsa : 0 < sa) (hsm : 0 < sm) (hEn : 0 < En) (hth : 0 < th)
    (hzz : 0 < zz) (htt : 0 < tt) :
    deriv (fun tt ↦ sa * th + (En - sa * th) * exp ((-sm) / (sa + sm) * zz * tt)) tt = zz * (sa / (sa + sm) * (sa * th + (En - sa * th) * exp ((-sm) / (sa + sm) * zz * tt) + sm * th) - (sa * th + (En - sa * th) * exp ((-sm) / (sa + sm) * zz * tt))) := by
  have hder : HasDerivAt (fun tt ↦ sa * th + (En - sa * th) * exp ((-sm) / (sa + sm) * zz * tt)) _ tt :=
    (((hasDerivAt_id' _).const_mul ((-sm) / (sa + sm) * zz)).exp.const_mul (En - sa * th)).const_add (sa * th)
  rw [hder.deriv]
  field_simp
  ring

end EnergyTransferInErgodicCollisionsOf
